import Mathlib

/-!
# First-order ageing guard bands of a FinFET inverter: dependence on supply and threshold

A FinFET inverter is modelled with the gate delay K·v/(v − vt)^a, where v is the supply voltage, vt the fresh threshold magnitude and a the exponent of the current law. The model assumes a ≥ 1 and 0 < vt < v, with K and a independent of supply and age. Ageing raises the threshold by a shift D, taken as independent of v and vt. To first order, the delay guard band (the fractional rise of the delay at unchanged supply) is D·a/(v − vt). The first-order supply guard band (the supply rise that restores the fresh delay) is G·D, with G = a·v/((a − 1)·v + vt). The quantity s = a·v/(v − vt) is the fractional gain in current per fractional rise of supply. The theorems take these expressions as given, with v, vt and a positive and the denominators nonzero.
-/

open Real

namespace FirstOrderAgeingGuardBandsOf

/-- With s = a·v/(v − vt), the expression 1 + 1/(s − 1) equals G = a·v/((a − 1)·v + vt), the first-order supply guard band per unit threshold shift. -/
theorem supply_guard_factor_from_current_sensitivity (v vt a : ℝ) (hv : 0 < v) (hvt : 0 < vt) (ha : 0 < a) (hne : a * v / (v - vt) - 1 ≠ 0)
    (hne1 : v - vt ≠ 0) (hne2 : (a - 1) * v + vt ≠ 0) :
    1 + 1 / (a * v / (v - vt) - 1) = a * v / ((a - 1) * v + vt) := by
  grind

/-- At fixed threshold and exponent, the logarithmic sensitivity of the factor G to the supply, v·∂(ln G)/∂v, equals vt/((a − 1)·v + vt). -/
theorem supply_guard_factor_log_derivative_wrt_supply (v vt a : ℝ) (hv : 0 < v) (hvt : 0 < vt) (ha : 0 < a) (hne : (a - 1) * v + vt ≠ 0) :
    v * deriv (fun v ↦ log (a * v / ((a - 1) * v + vt))) v = vt / ((a - 1) * v + vt) := by
  have hder : HasDerivAt (fun v ↦ log (a * v / ((a - 1) * v + vt))) _ v :=
    (((hasDerivAt_id' _).const_mul a).fun_div (((hasDerivAt_id' _).const_mul (a - 1)).add_const vt) hne).log (by positivity)
  rw [hder.deriv]
  field_simp
  ring

/-- At fixed supply and exponent, the first-order delay guard band per unit threshold shift, a/(v − vt), has the logarithmic sensitivity vt/(v − vt) to the fresh threshold vt. -/
theorem delay_guard_factor_log_derivative_wrt_threshold (v vt a : ℝ) (hv : 0 < v) (hvt : 0 < vt) (ha : 0 < a) (hne : v - vt ≠ 0) :
    vt * deriv (fun vt ↦ log (a / (v - vt))) vt = vt / (v - vt) := by
  have hder : HasDerivAt (fun vt ↦ log (a / (v - vt))) _ vt :=
    ((hasDerivAt_const _ a).fun_div ((hasDerivAt_id' _).const_sub v) hne).log (by positivity)
  rw [hder.deriv]
  field_simp
  ring

/-- At fixed supply and exponent, the logarithmic sensitivity of the factor G to the fresh threshold, vt·∂(ln G)/∂vt, equals −vt/((a − 1)·v + vt). -/
theorem supply_guard_factor_log_derivative_wrt_threshold (v vt a : ℝ) (hv : 0 < v) (hvt : 0 < vt) (ha : 0 < a) (hne : (a - 1) * v + vt ≠ 0) :
    vt * deriv (fun vt ↦ log (a * v / ((a - 1) * v + vt))) vt = (-vt) / ((a - 1) * v + vt) := by
  have hder : HasDerivAt (fun vt ↦ log (a * v / ((a - 1) * v + vt))) _ vt :=
    ((hasDerivAt_const _ (a * v)).fun_div ((hasDerivAt_id' _).const_add ((a - 1) * v)) hne).log (by positivity)
  rw [hder.deriv]
  field_simp
  ring

end FirstOrderAgeingGuardBandsOf
